import Mathlib

/-!
# Arsenic fluxes at a GaAs surface

A GaAs crystal in vacuum exchanges Ga atoms and As₂ molecules with incident beams. The surface is in local equilibrium, the solid has unit activity, evaporated species do not return, and neither element accumulates on the surface. Fluxes count particles per area and time.

For the flux balance at fixed temperature, j is the outgoing As₂ flux, f the incident Ga flux, and a the constant product of the outgoing Ga flux and √j. The outgoing Ga flux is thus a/√j, and the incident As₂ flux is j + (f − a/√j)/2.

For evaporation from condensed elemental arsenic, t is the absolute temperature and q = E/k_B, where E is the constant evaporation enthalpy per As₂ molecule and k_B the Boltzmann constant. The equilibrium As₂ flux is proportional to exp(−q/t)/√t.
-/

open Real

namespace ArsenicFluxesAtAGaasSurface

/-- At fixed temperature and incident Ga flux, the derivative of the incident As₂ flux with respect to the outgoing As₂ flux j is 1 + a/(4(√j)³). -/
theorem deriv_incident_as2_flux_wrt_outgoing_as2_flux (j a f : ℝ) (hj : 0 < j) (ha : 0 < a) (hf : 0 < f) :
    deriv (fun j ↦ j + (f - a / √j) / 2) j = 1 + a / (4 * (√j) ^ 3) := by
  have hder : HasDerivAt (fun j ↦ j + (f - a / √j) / 2) _ j :=
    (hasDerivAt_id' _).fun_add ((((hasDerivAt_const _ a).fun_div ((hasDerivAt_id' _).sqrt (by positivity)) (by positivity)).const_sub f).div_const 2)
  rw [hder.deriv]
  ring

/-- The logarithm of the temperature factor exp(−q/t)/√t in the As₂ flux from elemental arsenic has the temperature derivative q/t² − 1/(2t). -/
theorem log_deriv_arsenic_evaporation_flux_wrt_temperature (q t : ℝ) (hq : 0 < q) (ht : 0 < t) :
    deriv (fun t ↦ log (exp ((-q) / t) / √t)) t = q / t ^ 2 - 1 / (2 * t) := by
  have hder : HasDerivAt (fun t ↦ log (exp ((-q) / t) / √t)) _ t :=
    (((hasDerivAt_const _ (-q)).fun_div (hasDerivAt_id' _) (by positivity)).exp.fun_div ((hasDerivAt_id' _).sqrt (by positivity)) (by positivity)).log (by positivity)
  rw [hder.deriv]
  field_simp
  rw [Real.sq_sqrt (by positivity)]
  ring

end ArsenicFluxesAtAGaasSurface
